import Mathlib

/-!
# Plasma oxidation of silicon through a growing oxide

A plasma oxidises a flat silicon surface that carries a uniform oxide of thickness xz at time zero. The oxide thickness x grows at the rate r·exp(−x/b), where r is the growth rate extrapolated to zero thickness and b is a constant length. No oxide is lost during the exposure. After the time t the thickness is b·log(exp(xz/b) + r·t/b). The characteristic time tz = (b/r)·exp(xz/b), also written p, is b divided by the growth rate at time zero. With it, the added thickness is b·log(1 + t/p).

In a variant, the silicon starts bare, and the total exposure time t is divided into N equal parts, with all oxide stripped after each. With y = r·t/(N·b), the oxide formed in all parts together has the thickness N·b·log(1 + y). Its derivative with respect to N, taken as continuous at fixed t, is b·(log(1 + y) − y/(1 + y)).
-/

open Real

namespace PlasmaOxidationOfSiliconThroughA

/-- The added oxide thickness b·log(1 + t/p) has the time derivative b/p at time zero. -/
theorem deriv_added_thickness_at_time_zero (b p : ℝ) (hb : 0 < b) (hp : 0 < p) :
    deriv (fun t ↦ b * log (1 + t / p)) 0 = b / p := by
  have hder : HasDerivAt (fun t ↦ b * log (1 + t / p)) _ 0 :=
    ((((hasDerivAt_id' _).div_const p).const_add 1).log (by positivity)).const_mul b
  rw [hder.deriv]
  ring

/-- The derivative of the oxide thickness after the time t with respect to the initial thickness xz is tz/(t + tz). -/
theorem deriv_thickness_wrt_initial_thickness (t xz r b tz : ℝ) (ht : 0 < t) (hxz : 0 < xz) (hr : 0 < r) (hb : 0 < b)
    (etz : tz = b / r * exp (xz / b)) :
    deriv (fun xz ↦ b * log (exp (xz / b) + r * t / b)) xz = tz / (t + tz) := by
  subst etz
  have hder : HasDerivAt (fun xz ↦ b * log (exp (xz / b) + r * t / b)) _ xz :=
    ((((hasDerivAt_id' _).div_const b).exp.add_const (r * t / b)).log (by positivity)).const_mul b
  rw [hder.deriv]
  field_simp
  ring

/-- The derivative of the added oxide thickness with respect to the initial thickness xz is −t/(t + tz). -/
theorem deriv_added_thickness_wrt_initial_thickness (t xz r b tz : ℝ) (ht : 0 < t) (hxz : 0 < xz) (hr : 0 < r) (hb : 0 < b)
    (etz : tz = b / r * exp (xz / b)) :
    deriv (fun xz ↦ b * log (exp (xz / b) + r * t / b) - xz) xz = (-t) / (t + tz) := by
  subst etz
  have hder : HasDerivAt (fun xz ↦ b * log (exp (xz / b) + r * t / b) - xz) _ xz :=
    (((((hasDerivAt_id' _).div_const b).exp.add_const (r * t / b)).log (by positivity)).const_mul b).fun_sub (hasDerivAt_id' _)
  rw [hder.deriv]
  field_simp
  ring

/-- The derivative of the oxide thickness after the time t with respect to the rate constant r, multiplied by r, is b·t/(t + tz). -/
theorem rate_constant_mul_deriv_thickness_wrt_rate_constant (t xz r b tz : ℝ) (ht : 0 < t) (hxz : 0 < xz) (hr : 0 < r) (hb : 0 < b)
    (etz : tz = b / r * exp (xz / b)) :
    r * deriv (fun r ↦ b * log (exp (xz / b) + r * t / b)) r = b * t / (t + tz) := by
  subst etz
  have hder : HasDerivAt (fun r ↦ b * log (exp (xz / b) + r * t / b)) _ r :=
    (((((hasDerivAt_id' _).mul_const t).div_const b).const_add (exp (xz / b))).log (by positivity)).const_mul b
  rw [hder.deriv]
  field_simp
  ring

/-- For repeated stripping, log(1 + y) − y/(1 + y) is the derivative of the total oxide thickness with respect to N, divided by b. The derivative of this expression with respect to y is y/(1 + y)² for positive y. -/
theorem deriv_strip_number_derivative_wrt_y (y : ℝ) (hy : 0 < y) :
    deriv (fun y ↦ log (1 + y) - y / (1 + y)) y = y / (1 + y) ^ 2 := by
  have hder : HasDerivAt (fun y ↦ log (1 + y) - y / (1 + y)) _ y :=
    (((hasDerivAt_id' _).const_add 1).log (by positivity)).fun_sub ((hasDerivAt_id' _).fun_div ((hasDerivAt_id' _).const_add 1) (by positivity))
  rw [hder.deriv]
  field_simp
  ring

end PlasmaOxidationOfSiliconThroughA
